import Mathlib

/-!
# Slopes of phase boundaries on a GaN surface

Two phases i and j of a GaN surface, in equilibrium with bulk GaN, have equal grand potentials on their boundary. Per surface cell, j minus i, dn is the difference in nitrogen excess (N minus Ga atoms), dm that in H atoms, and dF that in grand potential at xx = yy = 0. Here xx = μ_N − ½μ°(N₂) and yy = μ_H − ½μ°(H₂) are the atomic chemical potentials counted from the standard gases.

When the surface exchanges atoms with ideal NH₃ and H₂ but not with N₂, xx = gs + tt·(lu − 3·lv/2) and yy = tt·lv/2. Here tt is kT, gs the standard free energy of formation per NH₃ molecule, and lu and lv the logarithms of the NH₃ and H₂ pressures divided by 1 bar. All these variables are taken as positive.
-/

open Real

namespace SlopesOfPhaseBoundariesOnA

/-- The slope dyy/dxx of the boundary between two surface phases, written as minus the ratio of the partial derivatives of their grand-potential difference, is −dn/dm. -/
theorem boundary_slope_in_chemical_potentials (dn dm dF xx yy : ℝ) (hdn : 0 < dn) (hdm : 0 < dm) (hdF : 0 < dF) (hxx : 0 < xx)
    (hyy : 0 < yy) (hne : deriv (fun yy ↦ dF - dn * xx - dm * yy) yy ≠ 0) :
    (-deriv (fun xx ↦ dF - dn * xx - dm * yy) xx) / deriv (fun yy ↦ dF - dn * xx - dm * yy) yy = (-dn) / dm := by
  have hder1 : HasDerivAt (fun xx ↦ dF - dn * xx - dm * yy) _ xx :=
    (((hasDerivAt_id' _).const_mul dn).const_sub dF).sub_const (dm * yy)
  have hder2 : HasDerivAt (fun yy ↦ dF - dn * xx - dm * yy) _ yy :=
    ((hasDerivAt_id' _).const_mul dm).const_sub (dF - dn * xx)
  rw [hder1.deriv, hder2.deriv]
  ring

/-- With the logarithms of the NH₃ and H₂ pressures as axes, the boundary slope dlv/dlu, written as minus the ratio of the partial derivatives of the grand-potential difference, is 2·dn/(3·dn − dm), provided 3·dn ≠ dm. -/
theorem boundary_slope_in_log_pressures (dn dm dF tt gs lu lv : ℝ) (hdn : 0 < dn) (hdm : 0 < dm) (hdF : 0 < dF) (htt : 0 < tt)
    (hgs : 0 < gs) (hlu : 0 < lu) (hlv : 0 < lv)
    (hne : deriv (fun lv ↦ dF - dn * (gs + tt * (lu - 3 * lv / 2)) - dm * (tt * lv / 2)) lv ≠ 0)
    (hne1 : 3 * dn - dm ≠ 0) :
    (-deriv (fun lu ↦ dF - dn * (gs + tt * (lu - 3 * lv / 2)) - dm * (tt * lv / 2)) lu) / deriv (fun lv ↦ dF - dn * (gs + tt * (lu - 3 * lv / 2)) - dm * (tt * lv / 2)) lv = 2 * dn / (3 * dn - dm) := by
  have hder1 : HasDerivAt (fun lu ↦ dF - dn * (gs + tt * (lu - 3 * lv / 2)) - dm * (tt * lv / 2)) _ lu :=
    ((((((hasDerivAt_id' _).sub_const (3 * lv / 2)).const_mul tt).const_add gs).const_mul dn).const_sub dF).sub_const (dm * (tt * lv / 2))
  have hder2 : HasDerivAt (fun lv ↦ dF - dn * (gs + tt * (lu - 3 * lv / 2)) - dm * (tt * lv / 2)) _ lv :=
    ((((((((hasDerivAt_id' _).const_mul 3).div_const 2).const_sub lu).const_mul tt).const_add gs).const_mul dn).const_sub dF).fun_sub ((((hasDerivAt_id' _).const_mul tt).div_const 2).const_mul dm)
  rw [hder1.deriv, hder2.deriv]
  field_simp

end SlopesOfPhaseBoundariesOnA
